import Mathlib

/-!
# Curved failure boundary in circuit yield: distance, curvature factor and rotated variables

Process variation is described by independent standard normal variables. With two transverse variables u₁, u₂, a circuit fails when u₃ > b + (k₁u₁² + k₂u₂²)/2, where b > 0 and k₁, k₂ are the principal curvatures of this paraboloid. Breitung's formula multiplies the flat-boundary failure probability by B = ∏(1 + cᵢ)^(−1/2), with scaled curvatures cᵢ = b·kᵢ.

In the distance theorem, x and z are u₁ and u₂, bs is b, and p1, p2 are k₁, k₂. In the derivative theorem, the scaled curvatures are c₁ = eps·p1 and c₂ = eps·p2, with a common factor eps, the variable of differentiation. Both theorems take p1 and p2 positive. In the rotation theorem, x and z are instead a common-mode shift and a mismatch, whose product enters the offset voltage of a model sense amplifier.
-/

open Real

namespace CurvedFailureBoundaryInCircuitYield

/-- The point of the paraboloidal boundary with transverse coordinates x, z has squared distance bs² + (1 + bs·p1)x² + (1 + bs·p2)z² + q² from the origin, where q = (p1·x² + p2·z²)/2. -/
theorem squared_distance_of_boundary_point (x z bs p1 p2 : ℝ) (hbs : 0 < bs) (hp1 : 0 < p1) (hp2 : 0 < p2) :
    x ^ 2 + z ^ 2 + (bs + (p1 * x ^ 2 + p2 * z ^ 2) / 2) ^ 2 = bs ^ 2 + (1 + bs * p1) * x ^ 2 + (1 + bs * p2) * z ^ 2 + ((p1 * x ^ 2 + p2 * z ^ 2) / 2) ^ 2 := by
  ring

/-- For scaled curvatures eps·p1 and eps·p2, the derivative of ln B = −(ln(1 + eps·p1) + ln(1 + eps·p2))/2 with respect to eps at eps = 0 is −(p1 + p2)/2. -/
theorem deriv_log_curvature_factor_at_flat_boundary (p1 p2 : ℝ) (hp1 : 0 < p1) (hp2 : 0 < p2) :
    deriv (fun eps ↦ (-(log (1 + eps * p1) + log (1 + eps * p2))) / 2) 0 = (-(p1 + p2)) / 2 := by
  have hder : HasDerivAt (fun eps ↦ (-(log (1 + eps * p1) + log (1 + eps * p2))) / 2) _ 0 :=
    (((((hasDerivAt_id' _).mul_const p1).const_add 1).log (by positivity)).fun_add ((((hasDerivAt_id' _).mul_const p2).const_add 1).log (by positivity))).fun_neg.div_const 2
  rw [hder.deriv]
  ring

/-- The product x·z equals half the difference of the squares of the rotated variables (x + z)/√2 and (x − z)/√2. -/
theorem product_eq_half_difference_of_rotated_squares (x z : ℝ) :
    (((x + z) / √2) ^ 2 - ((x - z) / √2) ^ 2) / 2 = x * z := by
  field_simp
  rw [Real.sq_sqrt (by positivity)]
  ring

end CurvedFailureBoundaryInCircuitYield
